import Mathlib

/-!
# A charged sheet in a tunnel barrier: potential, screening charges and position factor

An insulating tunnel barrier of uniform permittivity es (ε = εᵣε₀) lies between two ideally conducting electrodes at equal potential. It holds a uniform ion sheet of charge −Ss per area, at distance xs from the left electrode and ys from the right. The barrier thickness is xs + ys, also written ds; zs is the distance from the left electrode. The sheet's electrostatic potential is taken as −Ss·ys·zs/(es·(xs + ys)) on its left and −Ss·xs·(xs + ys − zs)/(es·(xs + ys)) on its right. In the WKB approximation for a rectangular barrier, to first order in Ss, the sheet lowers the logarithm of the zero-bias conductance in proportion to the position factor xs·(ds − xs); this is background, not proved here. x1 and x2 are two distances of the sheet from the left electrode. All these quantities are positive.
-/

open Real

namespace AChargedSheetInATunnel

/-- The left and right expressions for the potential take the same value at the sheet, zs = xs. -/
theorem potential_continuous_at_sheet (xs ys Ss es : ℝ) (hxs : 0 < xs) (hys : 0 < ys) (hSs : 0 < Ss) (hes : 0 < es) :
    (-Ss) * xs * (xs + ys - xs) / (es * (xs + ys)) = (-Ss) * ys * xs / (es * (xs + ys)) := by
  ring

/-- The slope in zs of the right potential exceeds that of the left potential by Ss/es, the jump that Poisson's equation requires for a sheet of charge −Ss per area. -/
theorem potential_slope_jump_across_sheet (xs ys zs Ss es : ℝ) (hxs : 0 < xs) (hys : 0 < ys) (hzs : 0 < zs) (hSs : 0 < Ss)
    (hes : 0 < es) :
    deriv (fun zs ↦ (-Ss) * xs * (xs + ys - zs) / (es * (xs + ys))) zs - deriv (fun zs ↦ (-Ss) * ys * zs / (es * (xs + ys))) zs = Ss / es := by
  have hder1 : HasDerivAt (fun zs ↦ (-Ss) * xs * (xs + ys - zs) / (es * (xs + ys))) _ zs :=
    (((hasDerivAt_id' _).const_sub (xs + ys)).const_mul ((-Ss) * xs)).div_const (es * (xs + ys))
  have hder2 : HasDerivAt (fun zs ↦ (-Ss) * ys * zs / (es * (xs + ys))) _ zs :=
    ((hasDerivAt_id' _).const_mul ((-Ss) * ys)).div_const (es * (xs + ys))
  rw [hder1.deriv, hder2.deriv]
  field_simp
  ring

/-- The charge per area induced on the left electrode, given by Gauss's law as −es times the slope in zs of the left potential, equals Ss·ys/(xs + ys). -/
theorem induced_charge_on_left_electrode (xs ys zs Ss es : ℝ) (hxs : 0 < xs) (hys : 0 < ys) (hzs : 0 < zs) (hSs : 0 < Ss)
    (hes : 0 < es) :
    (-es) * deriv (fun zs ↦ (-Ss) * ys * zs / (es * (xs + ys))) zs = Ss * ys / (xs + ys) := by
  have hder : HasDerivAt (fun zs ↦ (-Ss) * ys * zs / (es * (xs + ys))) _ zs :=
    ((hasDerivAt_id' _).const_mul ((-Ss) * ys)).div_const (es * (xs + ys))
  rw [hder.deriv]
  field_simp

/-- The charge per area induced on the right electrode, given by Gauss's law as es times the slope in zs of the right potential, equals Ss·xs/(xs + ys). -/
theorem induced_charge_on_right_electrode (xs ys zs Ss es : ℝ) (hxs : 0 < xs) (hys : 0 < ys) (hzs : 0 < zs) (hSs : 0 < Ss)
    (hes : 0 < es) :
    es * deriv (fun zs ↦ (-Ss) * xs * (xs + ys - zs) / (es * (xs + ys))) zs = Ss * xs / (xs + ys) := by
  have hder : HasDerivAt (fun zs ↦ (-Ss) * xs * (xs + ys - zs) / (es * (xs + ys))) _ zs :=
    (((hasDerivAt_id' _).const_sub (xs + ys)).const_mul ((-Ss) * xs)).div_const (es * (xs + ys))
  rw [hder.deriv]
  field_simp

/-- The derivative of the position factor xs·(ds − xs) with respect to the sheet position xs vanishes at mid-barrier, xs = ds/2. -/
theorem position_factor_stationary_at_mid_barrier (ds : ℝ) (hds : 0 < ds) :
    deriv (fun xs ↦ xs * (ds - xs)) (ds / 2) = 0 := by
  have hder : HasDerivAt (fun xs ↦ xs * (ds - xs)) _ (ds / 2) :=
    (hasDerivAt_id' _).fun_mul ((hasDerivAt_id' _).const_sub ds)
  rw [hder.deriv]
  ring

/-- Moving the sheet from x1 to x2 changes the position factor by (x2 − x1)·(ds − x1 − x2). -/
theorem position_factor_change_on_moving_sheet (ds x1 x2 : ℝ) (hds : 0 < ds) (hx1 : 0 < x1) (hx2 : 0 < x2) :
    x2 * (ds - x2) - x1 * (ds - x1) = (x2 - x1) * (ds - x1 - x2) := by
  ring

end AChargedSheetInATunnel
